import Mathlib

/-!
# Interface traps in a wide-gap MOS gate stack: filling kinetics and temperature dependence of the emission edge

Independent electron traps at a semiconductor–dielectric interface exchange electrons only with a parabolic conduction band obeying Boltzmann statistics. They are filled in accumulation and emit in depletion. Their capture cross-section σ is independent of temperature.

For filling, x is the elapsed time, r the constant capture rate of an empty trap, em the emission rate of a filled trap, and ffill the occupancy of an initially empty trap.

For emission, kk is Boltzmann's constant, tt the temperature and tm the time spent in depletion. A trap at depth Δ below the band edge emits at the rate ν·exp(−Δ/(kk·tt)). Here ν = bb·tt² and bb = 16π·σ·m*·kk²/h³, with effective mass m* and Planck's constant h. The emission edge, the depth whose mean emission time equals tm, is kk·tt·log(ν·tm), with log the natural logarithm.
-/

open Real

namespace InterfaceTrapsInAWideGap

/-- For positive rates and time, the occupancy ffill = r/(r + em)·(1 − exp(−(r + em)·x)) has the derivative r·(1 − ffill) − em·ffill with respect to the time x: capture into empty traps minus emission from filled ones. -/
theorem filling_occupancy_satisfies_rate_equation (x r em ffill : ℝ) (hx : 0 < x) (hr : 0 < r) (hem : 0 < em)
    (effill : ffill = r / (r + em) * (1 - exp ((-(r + em)) * x))) :
    deriv (fun x ↦ r / (r + em) * (1 - exp ((-(r + em)) * x))) x = r * (1 - ffill) - em * ffill := by
  subst effill
  have hder : HasDerivAt (fun x ↦ r / (r + em) * (1 - exp ((-(r + em)) * x))) _ x :=
    (((hasDerivAt_id' _).const_mul (-(r + em))).exp.const_sub 1).const_mul (r / (r + em))
  rw [hder.deriv]
  field_simp
  ring

/-- At fixed duration tm, the derivative of the emission edge kk·tt·log(ν·tm) with respect to the temperature tt is kk·(log(ν·tm) + 2), where ν = bb·tt² and kk, bb, tm and tt are positive. -/
theorem emission_edge_temperature_derivative (kk bb tm tt : ℝ) (hkk : 0 < kk) (hbb : 0 < bb) (htm : 0 < tm) (htt : 0 < tt) :
    deriv (fun tt ↦ kk * tt * log (bb * tt ^ 2 * tm)) tt = kk * (log (bb * tt ^ 2 * tm) + 2) := by
  have hder : HasDerivAt (fun tt ↦ kk * tt * log (bb * tt ^ 2 * tm)) _ tt :=
    ((hasDerivAt_id' _).const_mul kk).fun_mul (((((hasDerivAt_id' _).fun_pow 2).const_mul bb).mul_const tm).log (by positivity))
  rw [hder.deriv]
  field_simp
  ring

end InterfaceTrapsInAWideGap
